import Mathlib

/-!
# Wall and core conduction in a gated gallium oxide fin

An n-type gallium oxide fin of length L and depth Z conducts at small drain bias through its core and through thin sheets of excess electrons at its two gated walls. Conductances are in units of Z/L, resistances in units of L/Z. The full-length core has conductance b.

In the network model, the core and the merged walls each have a node at half length, and a link of conductance g joins the two nodes. Each half-length link has twice the conductance of a full-length path; a1 is the full-length conductance of both walls together, the same for the source and drain halves.

For the sensitivity to wall mobility, a is the mobility of the excess electrons and u is their charge per wall area (magnitude), summed over both walls. The walls then have conductance a·u, and the fin has resistance 1/(b + a·u).
-/

open Real

namespace WallAndCoreConductionInA

/-- When the walls have the same conductance a1 in the source and drain halves, the closed form for the network conductance equals a1 + b, whatever the link conductance g. -/
theorem network_conductance_of_uniform_walls (b g a1 : ℝ) (hb : 0 < b) (hg : 0 < g) (ha1 : 0 < a1) :
    b + (a1 + a1) / 2 - (a1 - a1) ^ 2 / (2 * (a1 + a1) + 4 * b * g / (4 * b + g)) = a1 + b := by
  ring

/-- The derivative of the logarithm of the fin resistance with respect to the wall mobility a, multiplied by a, is minus the walls' share of the total conductance. -/
theorem resistance_sensitivity_to_wall_mobility (a b u : ℝ) (ha : 0 < a) (hb : 0 < b) (hu : 0 < u) :
    a * deriv (fun a ↦ log (1 / (b + a * u))) a = (-a) * u / (b + a * u) := by
  have hder : HasDerivAt (fun a ↦ log (1 / (b + a * u))) _ a :=
    ((hasDerivAt_const _ 1).fun_div (((hasDerivAt_id' _).mul_const u).const_add b) (by positivity)).log (by positivity)
  rw [hder.deriv]
  field_simp
  ring

end WallAndCoreConductionInA
